import Mathlib

/-!
# Marcus hopping of a hole along a molecular stack

A hole hops between neighbouring molecules of a uniform chain in rigid surroundings. Each molecule has one classical harmonic coordinate of stiffness Ks, with its minimum at 0 when neutral and at ds when charged; its relaxation energy is Ks·ds²/2. The donor coordinate is x1 and the acceptor coordinate is x2. An electric field lowers the energy by ws in a forward hop. The energies before and after this hop are Ui = Ks·((x1 − ds)² + x2²)/2 and Uf = Ks·(x1² + (x2 − ds)²)/2 − ws.

Hops follow the golden rule with constant transfer integral J, and the coordinates thermalise between hops. With reorganisation energy Ls and thermal energy th = k_B·T, the forward and backward Marcus rates, divided by 2πJ²/ħ, are exp(−(Ls ∓ ws)²/(4·Ls·th))/√(4π·Ls·th). k0s is the zero-field rate to one neighbour, divided by the same factor.
-/

open Real

namespace MarcusHoppingOfAHoleAlong

/-- When donor and acceptor have the same coordinate x1, the energy before the hop is Ks·(x1 − ds/2)² plus half the relaxation energy Ks·ds²/2. -/
theorem initial_energy_at_equal_coordinates (x1 Ks ds : ℝ) (hKs : 0 < Ks) (hds : 0 < ds) :
    Ks * ((x1 - ds) ^ 2 + x1 ^ 2) / 2 = Ks * (x1 - ds / 2) ^ 2 + Ks * ds ^ 2 / 2 / 2 := by
  ring

/-- At the initial equilibrium geometry, with the donor at ds and the acceptor at 0, a forward hop changes the energy by twice the relaxation energy of one molecule minus ws. -/
theorem vertical_gap_eq_twice_relaxation_energy_sub_field_drop (Ks ds ws : ℝ) (hKs : 0 < Ks) (hds : 0 < ds) (hws : 0 < ws) :
    Ks * (ds ^ 2 + (0 - ds) ^ 2) / 2 - ws - Ks * ((ds - ds) ^ 2 + 0 ^ 2) / 2 = 2 * (Ks * ds ^ 2 / 2) - ws := by
  ring

/-- The energy gap Uf − Ui of a forward hop is Ks·ds times the difference x1 − x2 of the donor and acceptor coordinates, minus ws. -/
theorem energy_gap_linear_in_coordinate_difference (x1 x2 Ks ds ws Uf Ui : ℝ) (hKs : 0 < Ks) (hds : 0 < ds) (hws : 0 < ws)
    (eUf : Uf = Ks * (x1 ^ 2 + (x2 - ds) ^ 2) / 2 - ws)
    (eUi : Ui = Ks * ((x1 - ds) ^ 2 + x2 ^ 2) / 2) :
    Uf - Ui = Ks * ds * (x1 - x2) - ws := by
  subst eUi eUf
  ring

/-- The derivative with respect to ws of the forward minus the backward Marcus rate, both divided by 2πJ²/ħ, equals k0s/th at ws = 0. -/
theorem net_marcus_rate_slope_at_zero_field (Ls th k0s : ℝ) (hLs : 0 < Ls) (hth : 0 < th)
    (ek0s : k0s = exp ((-Ls) / (4 * th)) / √(4 * π * Ls * th)) :
    deriv (fun ws ↦ exp ((-(Ls - ws) ^ 2) / (4 * Ls * th)) / √(4 * π * Ls * th) - exp ((-(Ls + ws) ^ 2) / (4 * Ls * th)) / √(4 * π * Ls * th)) 0 = k0s / th := by
  subst ek0s
  have hder : HasDerivAt (fun ws ↦ exp ((-(Ls - ws) ^ 2) / (4 * Ls * th)) / √(4 * π * Ls * th) - exp ((-(Ls + ws) ^ 2) / (4 * Ls * th)) / √(4 * π * Ls * th)) _ 0 :=
    (((((hasDerivAt_id' _).const_sub Ls).fun_pow 2).fun_neg.div_const (4 * Ls * th)).exp.div_const (√(4 * π * Ls * th))).fun_sub (((((hasDerivAt_id' _).const_add Ls).fun_pow 2).fun_neg.div_const (4 * Ls * th)).exp.div_const (√(4 * π * Ls * th)))
  rw [hder.deriv]
  grind

end MarcusHoppingOfAHoleAlong
